import Mathlib

/-!
# Lateral interactions in a Fowler–Guggenheim adsorbed layer

A surface has M equivalent sites, each with zc neighbours and holding at most one molecule. It carries n molecules, at coverage th = n/M. Two neighbouring molecules add an energy w; the theorems assume w > 0 (repulsion). Averaging over all arrangements with equal weights gives the lateral energy zc·w·n(n − 1)/(2(M − 1)). T is the temperature and k is Boltzmann's constant.

For a large uniform layer, the coverage-dependent part of the chemical potential is kT·ln(th/(1 − th)) + zc·w·th. In equilibrium with an ideal gas at pressure p, ln p contains the lateral term zc·w·th/(kT). The isosteric heat is kT² times the derivative of ln p with respect to T at fixed th. The pair energy w is constant, except in one theorem, where it is an effective free energy w(T) = w0 + w1·T² with positive constants w0 and w1.
-/

open Real

namespace LateralInteractionsInAFowlerGuggenheim

/-- For w > 0 and M ≠ 1, the average lateral energy of n + 1 molecules exceeds that of n molecules by zc·w·n/(M − 1). -/
theorem lateral_energy_change_on_adding_one_molecule (zc w n M : ℝ) (hzc : 0 < zc) (hw : 0 < w) (hn : 0 < n) (hM : 0 < M)
    (hne : 2 * (M - 1) ≠ 0) (hne1 : M - 1 ≠ 0) :
    zc * w * (n + 1) * n / (2 * (M - 1)) - zc * w * n * (n - 1) / (2 * (M - 1)) = zc * w * n / (M - 1) := by
  field_simp
  ring

/-- For the pair free energy w(T) = w0 + w1·T² with w0, w1 > 0, the lateral contribution to the isosteric heat, kT² times the temperature derivative of zc·w(T)·th/(kT) at fixed coverage, equals −zc·th·(w(T) − T·dw/dT). -/
theorem lateral_isosteric_heat_for_quadratic_pair_free_energy (T k zc w0 w1 th : ℝ) (hT : 0 < T) (hk : 0 < k) (hzc : 0 < zc) (hw0 : 0 < w0)
    (hw1 : 0 < w1) (hth : 0 < th) :
    k * T ^ 2 * deriv (fun T ↦ zc * (w0 + w1 * T ^ 2) * th / (k * T)) T = (-zc) * th * (w0 + w1 * T ^ 2 - T * deriv (fun T ↦ w0 + w1 * T ^ 2) T) := by
  have hder1 : HasDerivAt (fun T ↦ zc * (w0 + w1 * T ^ 2) * th / (k * T)) _ T :=
    ((((((hasDerivAt_id' _).fun_pow 2).const_mul w1).const_add w0).const_mul zc).mul_const th).fun_div ((hasDerivAt_id' _).const_mul k) (by positivity)
  have hder2 : HasDerivAt (fun T ↦ w0 + w1 * T ^ 2) _ T :=
    (((hasDerivAt_id' _).fun_pow 2).const_mul w1).const_add w0
  rw [hder1.deriv, hder2.deriv]
  field_simp
  ring

/-- For w > 0 and a coverage th > 0 with th ≠ 1, the derivative of the coverage-dependent part of the chemical potential with respect to th at fixed temperature is kT/(th(1 − th)) + zc·w. -/
theorem coverage_derivative_of_chemical_potential (T k zc w th : ℝ) (hT : 0 < T) (hk : 0 < k) (hzc : 0 < zc) (hw : 0 < w) (hth : 0 < th)
    (hne : 1 - th ≠ 0) (hne1 : th * (1 - th) ≠ 0) :
    deriv (fun th ↦ k * T * log (th / (1 - th)) + zc * w * th) th = k * T / (th * (1 - th)) + zc * w := by
  have hder : HasDerivAt (fun th ↦ k * T * log (th / (1 - th)) + zc * w * th) _ th :=
    ((((hasDerivAt_id' _).fun_div ((hasDerivAt_id' _).const_sub 1) hne).log (by positivity)).const_mul (k * T)).fun_add ((hasDerivAt_id' _).const_mul (zc * w))
  rw [hder.deriv]
  field_simp
  ring

end LateralInteractionsInAFowlerGuggenheim
